import Mathlib

/-!
# Linear O₂ concentration profile and diffusion flux above liquid indium

A flat pool of liquid indium oxidises in a gas containing dilute O₂. The oxygen reaches the surface by diffusing through a stagnant gas layer of thickness dl. Diffusion is taken to be one-dimensional and quasi-steady, so the O₂ concentration in the layer is linear in the height z above the surface: c(z) = cs + (cb − cs)·z/dl. Here cs is the O₂ concentration at the surface (z = 0), cb is the concentration held at the outer edge of the layer (z = dl), and Ds is the diffusivity of O₂ in the gas. By Fick's law the O₂ flux towards the surface is Ds·dc/dz. The theorems take the linear profile as given, and assume dl, cb, cs and Ds to be positive.
-/

open Real

namespace LinearOConcentrationProfileAndDiffusion

/-- At the surface, z = 0, the linear O₂ concentration profile takes the value cs. -/
theorem linear_profile_at_surface (dl cb cs : ℝ) (hdl : 0 < dl) (hcb : 0 < cb) (hcs : 0 < cs) :
    cs + (cb - cs) * 0 / dl = cs := by
  ring

/-- At the outer edge of the stagnant layer, z = dl, the linear O₂ concentration profile takes the value cb. -/
theorem linear_profile_at_outer_edge (dl cb cs : ℝ) (hdl : 0 < dl) (hcb : 0 < cb) (hcs : 0 < cs) :
    cs + (cb - cs) * dl / dl = cb := by
  field_simp
  ring

/-- For the linear profile, the O₂ flux towards the surface, Ds·dc/dz, equals Ds·(cb − cs)/dl at any height z > 0. -/
theorem fick_flux_of_linear_profile (z dl Ds cb cs : ℝ) (hz : 0 < z) (hdl : 0 < dl) (hDs : 0 < Ds) (hcb : 0 < cb)
    (hcs : 0 < cs) :
    Ds * deriv (fun z ↦ cs + (cb - cs) * z / dl) z = Ds * (cb - cs) / dl := by
  have hder : HasDerivAt (fun z ↦ cs + (cb - cs) * z / dl) _ z :=
    (((hasDerivAt_id' _).const_mul (cb - cs)).div_const dl).const_add cs
  rw [hder.deriv]
  ring

end LinearOConcentrationProfileAndDiffusion
